import Mathlib

/-!
# Threshold weight and sheet potential in a symmetric double-gate body

A semiconductor body of thickness b and permittivity es lies between two faces, x = 0 and x = b. Each is covered by an insulator of capacitance Cs per unit area and a gate; the two gates are connected. The charge of each dopant is averaged over the plane parallel to the faces, and electron charge is neglected.

The threshold weight g(x) = 1/(2·Cs) + x·(b − x)/(2·es·b) is the threshold-voltage shift caused by an acceptor sheet at depth x, divided by the magnitude of its charge per unit area. It holds to first order for a nearly flat potential.

The sheet potential belongs to a sheet at depth y with positive unit charge per unit area, both gates grounded. With D = Cs·(2 + Cs·b/es), it is (1 + Cs·x/es)·(1 + Cs·(b − y)/es)/D for x ≤ y and (1 + Cs·y/es)·(1 + Cs·(b − x)/es)/D for x ≥ y.
-/

open Real

namespace ThresholdWeightAndSheetPotentialIn

/-- At the face x = 0, the permittivity times the slope of the threshold weight equals the insulator capacitance per unit area times the weight. -/
theorem threshold_weight_condition_at_left_face (b Cs es : ℝ) (hb : 0 < b) (hCs : 0 < Cs) (hes : 0 < es) :
    es * deriv (fun x ↦ 1 / (2 * Cs) + x * (b - x) / (2 * es * b)) 0 = Cs * (1 / (2 * Cs) + 0 * (b - 0) / (2 * es * b)) := by
  have hder : HasDerivAt (fun x ↦ 1 / (2 * Cs) + x * (b - x) / (2 * es * b)) _ 0 :=
    (((hasDerivAt_id' _).fun_mul ((hasDerivAt_id' _).const_sub b)).div_const (2 * es * b)).const_add (1 / (2 * Cs))
  rw [hder.deriv]
  field_simp
  ring

/-- At the face x = b, the permittivity times the slope of the threshold weight equals minus the insulator capacitance per unit area times the weight. -/
theorem threshold_weight_condition_at_right_face (b Cs es : ℝ) (hb : 0 < b) (hCs : 0 < Cs) (hes : 0 < es) :
    es * deriv (fun x ↦ 1 / (2 * Cs) + x * (b - x) / (2 * es * b)) b = (-Cs) * (1 / (2 * Cs) + b * (b - b) / (2 * es * b)) := by
  have hder : HasDerivAt (fun x ↦ 1 / (2 * Cs) + x * (b - x) / (2 * es * b)) _ b :=
    (((hasDerivAt_id' _).fun_mul ((hasDerivAt_id' _).const_sub b)).div_const (2 * es * b)).const_add (1 / (2 * Cs))
  rw [hder.deriv]
  field_simp
  ring

/-- At the sheet, the slope of the left branch of the potential minus that of the right branch, multiplied by the permittivity, equals the unit charge per unit area. -/
theorem sheet_potential_slope_jump (y b Cs es : ℝ) (hy : 0 < y) (hb : 0 < b) (hCs : 0 < Cs) (hes : 0 < es) :
    es * (deriv (fun x ↦ (1 + Cs * x / es) * (1 + Cs * (b - y) / es) / (Cs * (2 + Cs * b / es))) y - deriv (fun x ↦ (1 + Cs * y / es) * (1 + Cs * (b - x) / es) / (Cs * (2 + Cs * b / es))) y) = 1 := by
  have hder1 : HasDerivAt (fun x ↦ (1 + Cs * x / es) * (1 + Cs * (b - y) / es) / (Cs * (2 + Cs * b / es))) _ y :=
    (((((hasDerivAt_id' _).const_mul Cs).div_const es).const_add 1).mul_const (1 + Cs * (b - y) / es)).div_const (Cs * (2 + Cs * b / es))
  have hder2 : HasDerivAt (fun x ↦ (1 + Cs * y / es) * (1 + Cs * (b - x) / es) / (Cs * (2 + Cs * b / es))) _ y :=
    ((((((hasDerivAt_id' _).const_sub b).const_mul Cs).div_const es).const_add 1).const_mul (1 + Cs * y / es)).div_const (Cs * (2 + Cs * b / es))
  rw [hder1.deriv, hder2.deriv]
  field_simp
  ring

/-- The potential at the sheet minus the potential at the face x = b equals (es/Cs + y)·(b − y)/(es·(b + 2·es/Cs)). -/
theorem sheet_potential_drop_to_right_face (y b Cs es : ℝ) (hy : 0 < y) (hb : 0 < b) (hCs : 0 < Cs) (hes : 0 < es) :
    (1 + Cs * y / es) * (1 + Cs * (b - y) / es) / (Cs * (2 + Cs * b / es)) - (1 + Cs * y / es) * (1 + Cs * (b - b) / es) / (Cs * (2 + Cs * b / es)) = (es / Cs + y) * (b - y) / (es * (b + 2 * es / Cs)) := by
  field_simp
  ring

end ThresholdWeightAndSheetPotentialIn
